import Mathlib

/-!
# Ensemble energy and frozen-orbital Hartree–Fock error in the Na 3s shell

In this model, a frozen Na⁺ core sets the energy zero and carries zero, one or two valence electrons. An ensemble has mean spin-up and spin-down electron numbers a and b, with nx = a + b. Its two-electron weight is wx, so its one-electron weight is nx − 2·wx. The lowest one- and two-electron energies are −Ix and −Ix − Ax, with ionisation energy Ix exceeding the electron affinity Ax.

The one-electron ground state is 3s, and Jx is this orbital's Coulomb self-integral. The 3s² singlet lies dx above the two-electron ground level, which can be a triplet involving a second orbital. Hartree–Fock places a, b ≤ 1 in the frozen 3s orbital. For nx ≥ 1, its energy exceeds the lowest ensemble energy by the error Jx(1 − a)(1 − b) + dx(a + b − 1). The theorems take all variables positive.
-/

open Real

namespace EnsembleEnergyAndFrozenOrbitalHartree

/-- The lowest one- and two-electron energies, weighted by nx − 2·wx and wx, sum to −Ix·nx + (Ix − Ax)·wx. -/
theorem weighted_ground_energies_in_terms_of_two_electron_weight (Ix Ax nx wx : ℝ) (hIx : 0 < Ix) (hAx : 0 < Ax) (hnx : 0 < nx) (hwx : 0 < wx) :
    (nx - 2 * wx) * (-Ix) + wx * ((-Ix) - Ax) = (-Ix) * nx + (Ix - Ax) * wx := by
  ring

/-- The Hartree energy Jx(a + b)²/2 and the exchange energy −Jx(a² + b²)/2 of the frozen 3s orbital sum to Jx·a·b. -/
theorem hartree_plus_exchange_eq_opposite_spin_repulsion (a b Jx : ℝ) (ha : 0 < a) (hb : 0 < b) (hJx : 0 < Jx) :
    Jx * (a + b) ^ 2 / 2 - Jx * (a ^ 2 + b ^ 2) / 2 = Jx * a * b := by
  ring

/-- At equal spin populations a = b = nx/2, the expression for the Hartree–Fock error in the range nx ≥ 1 equals Jx(2 − nx)²/4 + dx(nx − 1). -/
theorem hartree_fock_error_expression_at_equal_spin_populations (Jx dx nx : ℝ) (hJx : 0 < Jx) (hdx : 0 < dx) (hnx : 0 < nx) :
    Jx * (1 - nx / 2) * (1 - nx / 2) + dx * (nx / 2 + nx / 2 - 1) = Jx * (2 - nx) ^ 2 / 4 + dx * (nx - 1) := by
  ring

end EnsembleEnergyAndFrozenOrbitalHartree
